import Mathlib

/-!
# GeCl₄ Transport over a Tilted Susceptor

GeCl₄, dilute in H₂, flows through a flat channel between a level ceiling and a tilted susceptor that takes it up. Temperature and pressure are uniform, the streamwise velocity is uniform over the gap height, and streamwise diffusion is neglected. Growth is transport-limited: the flux to the susceptor is a·d·C/H, with C the mean GeCl₄ concentration over the gap and H the local gap.

x is the distance downstream from the leading edge of the susceptor and z the depth below the ceiling. The gap at the leading edge is 7 + h, also called hin, so h is its excess over 7 length units. t is the tangent of the tilt angle, q the volume flow per unit width, d the diffusivity of GeCl₄ in H₂, and a = π²/4. Hu is the gap at x when t = a·d/q.
-/

open Real

namespace GeclTransportOverATiltedSusceptor

/-- In a gap that narrows linearly downstream, the streamwise velocity q/H and the downward velocity −t·z·q/H², with H the local gap, have zero divergence. -/
theorem continuity_in_linearly_narrowing_gap (x z h t q : ℝ) (hx : 0 < x) (hz : 0 < z) (hh : 0 < h) (ht : 0 < t) (hq : 0 < q)
    (hne : 7 + h - t * x ≠ 0) (hne1 : (7 + h - t * x) ^ 2 ≠ 0) :
    deriv (fun x ↦ q / (7 + h - t * x)) x + deriv (fun z ↦ (-t) * z * q / (7 + h - t * x) ^ 2) z = 0 := by
  have hder1 : HasDerivAt (fun x ↦ q / (7 + h - t * x)) _ x :=
    (hasDerivAt_const _ q).fun_div (((hasDerivAt_id' _).const_mul t).const_sub (7 + h)) hne
  have hder2 : HasDerivAt (fun z ↦ (-t) * z * q / (7 + h - t * x) ^ 2) _ z :=
    (((hasDerivAt_id' _).const_mul (-t)).mul_const q).div_const ((7 + h - t * x) ^ 2)
  rw [hder1.deriv, hder2.deriv]
  ring

/-- If the gap narrows linearly with slope a·d/q, a mean GeCl₄ concentration that falls in proportion to the gap satisfies the balance between the change in streamwise transport and the flux to the susceptor. -/
theorem concentration_proportional_to_gap_satisfies_balance (x h d q a hin Hu : ℝ) (hx : 0 < x) (hh : 0 < h) (hd : 0 < d) (hq : 0 < q) (hne : Hu ≠ 0)
    (ea : a = π ^ 2 / 4) (ehin : hin = 7 + h) (eHu : Hu = hin - a * d * x / q) :
    q * deriv (fun x ↦ (7 + h - π ^ 2 / 4 * d * x / q) / (7 + h)) x = (-a) * d * (Hu / hin) / Hu := by
  subst eHu ehin ea
  have hder : HasDerivAt (fun x ↦ (7 + h - π ^ 2 / 4 * d * x / q) / (7 + h)) _ x :=
    ((((hasDerivAt_id' _).const_mul (π ^ 2 / 4 * d)).div_const q).const_sub (7 + h)).div_const (7 + h)
  rw [hder.deriv]
  grind

end GeclTransportOverATiltedSusceptor
